import Mathlib

/-!
# Edge amplitudes of an electrostatic membrane mirror

A flat circular membrane of radius b is fixed at its rim and carries a uniform tension T (force per unit length). The optical pupil is the concentric disc of radius a, with a < b, and is free of pressure. In the ring between a and b, two opposite quarter sectors carry a uniform pressure and the other two carry none. Slopes are small, the tension does not change with deflection, and bending stiffness and weight are neglected. P₂ and P₆ are the coefficients of cos 2φ and cos 6φ in the ring pressure, where φ is the polar angle and r the distance from the centre. The theorems concern the deflection amplitudes of these two harmonics at the pupil edge r = a, with the factors P₂/(4T) and P₆/T divided out; log is the natural logarithm.
-/

open Real

namespace EdgeAmplitudesOfAnElectrostaticMembrane

/-- At r = a, the twofold ring profile r² ln(b/r) − (a⁴/4)(1/r² − r²/b⁴) equals a²[ln(b/a) − (1 − a⁴/b⁴)/4], the astigmatism stroke in units of P₂/(4T). -/
theorem twofold_profile_at_pupil_edge_eq_astigmatism_stroke (a b : ℝ) (ha : 0 < a) (hb : 0 < b) :
    a ^ 2 * log (b / a) - a ^ 4 / 4 * (1 / a ^ 2 - a ^ 2 / b ^ 4) = a ^ 2 * (log (b / a) - (1 - a ^ 4 / b ^ 4) / 4) := by
  field_simp

/-- At r = a, the sixfold ring profile r²/32 + C r⁶ + D/r⁶, with D = −a⁸/96 and C = −(b²/32 + D/b⁶)/b⁶, equals the closed form of the edge amplitude given by the weighted load integral, in units of P₆/T. -/
theorem sixfold_profile_at_pupil_edge_eq_weighted_load_amplitude (a b : ℝ) (ha : 0 < a) (hb : 0 < b) :
    a ^ 2 / 32 + (-(b ^ 2 / 32 + (-a ^ 8) / 96 / b ^ 6)) / b ^ 6 * a ^ 6 + (-a ^ 8) / 96 / a ^ 6 = a ^ 2 / 12 * ((1 - a ^ 4 / b ^ 4) / 4 - a ^ 4 / b ^ 4 * (1 - a ^ 8 / b ^ 8) / 8) := by
  field_simp
  ring

end EdgeAmplitudesOfAnElectrostaticMembrane
